import Mathlib

/-!
# Currents and body voltage in the parasitic npn transistor of an NMOS device

In a silicon NMOS transistor with its channel off, source, body and drain act as emitter, base and collector of an npn transistor. The electron current x entering the drain depletion layer from the body, counted as a positive conventional current from drain to source, is multiplied by impact ionisation to the drain current mm·x. Hole injection into the source takes x/b, where b is the constant current gain without avalanche. The steady body current, positive into the device, is taken as x·(1/b − (mm − 1)). The forward voltage of the body–source junction is vt·log(x/i0), with thermal voltage vt = k_BT/e and saturation current i0. The body contact has series resistance rb, the source rs. The current charging the body–source junction capacitance is q; it enters through rb and leaves through rs.
-/

open Real

namespace CurrentsAndBodyVoltageInThe

/-- The drain current and the steady body current add up to the transfer current times 1 + 1/b, which is the source current. The multiplication factor cancels from the sum. -/
theorem drain_current_add_body_current_eq_source_current (x b mm : ℝ) (hx : 0 < x) (hb : 0 < b) (hmm : 0 < mm) :
    mm * x + x * (1 / b - (mm - 1)) = x * (1 + 1 / b) := by
  ring

/-- The derivative of the steady voltage from body contact to source contact with respect to the transfer current, at constant multiplication factor, is vt/x + rs·(1 + 1/b) + rb·(1/b − (mm − 1)). -/
theorem deriv_body_voltage_wrt_transfer_current (x b mm rb rs vt i0 : ℝ) (hx : 0 < x) (hb : 0 < b) (hmm : 0 < mm) (hrb : 0 < rb)
    (hrs : 0 < rs) (hvt : 0 < vt) (hi0 : 0 < i0) :
    deriv (fun x ↦ vt * log (x / i0) + rb * x * (1 / b - (mm - 1)) + rs * x * (1 + 1 / b)) x = vt / x + rs * (1 + 1 / b) + rb * (1 / b - (mm - 1)) := by
  have hder : HasDerivAt (fun x ↦ vt * log (x / i0) + rb * x * (1 / b - (mm - 1)) + rs * x * (1 + 1 / b)) _ x :=
    (((((hasDerivAt_id' _).div_const i0).log (by positivity)).const_mul vt).fun_add (((hasDerivAt_id' _).const_mul rb).mul_const (1 / b - (mm - 1)))).fun_add (((hasDerivAt_id' _).const_mul rs).mul_const (1 + 1 / b))
  rw [hder.deriv]
  field_simp
  ring

/-- With a positive charging current q through both series resistances, the voltage from body contact to source contact exceeds its steady value at the same transfer current and multiplication factor by (rb + rs)·q. -/
theorem body_voltage_sub_static_eq_resistances_mul_charging_current (x b mm rb rs vt i0 q : ℝ) (hx : 0 < x) (hb : 0 < b) (hmm : 0 < mm) (hrb : 0 < rb)
    (hrs : 0 < rs) (hvt : 0 < vt) (hi0 : 0 < i0) (hq : 0 < q) :
    vt * log (x / i0) + rb * (x * (1 / b - (mm - 1)) + q) + rs * (x * (1 + 1 / b) + q) - (vt * log (x / i0) + rb * x * (1 / b - (mm - 1)) + rs * x * (1 + 1 / b)) = (rb + rs) * q := by
  ring

end CurrentsAndBodyVoltageInThe
